import Mathlib

/-!
# The Habuka-type rate law for silicon growth from trichlorosilane in hydrogen

Silicon grows from SiHCl₃ (TCS) in H₂ through two irreversible steps on equivalent, independent sites: TCS adsorbs as SiCl₂ on a free site, and gaseous H₂ reduces it to silicon, freeing the site. No other process occurs. With coverage θ, the adsorption flux is k1·cT·(1−θ) and the reduction flux is k2·cH·θ. Here k1 and k2 are coverage-independent rate constants, and cT and cH are the TCS and H₂ concentrations at the surface. The steps' capacities are a1 = k1·cT and b1 = k2·cH. Equal fluxes give the steady coverage θs = a1/(a1+b1) and the growth flux R = a1·b1/(a1+b1), in atoms per area and time. Further, n1 is the number of sites per area, t1 the time, th0 the initial coverage, and x1 the TCS mole fraction at the surface in a binary TCS/H₂ mixture of fixed total concentration C₀.
-/

open Real

namespace TheHabukaTypeRateLawFor

/-- At constant capacities, the coverage θ = θs + (th0 − θs)·exp(−(a1 + b1)·t1/n1) satisfies the site balance n1·dθ/dt1 = a1·(1 − θ) − b1·θ. -/
theorem exponential_relaxation_solves_site_balance (a1 b1 n1 t1 th0 : ℝ) (ha1 : 0 < a1) (hb1 : 0 < b1) (hn1 : 0 < n1) (ht1 : 0 < t1)
    (hth0 : 0 < th0) :
    n1 * deriv (fun t1 ↦ a1 / (a1 + b1) + (th0 - a1 / (a1 + b1)) * exp ((-(a1 + b1)) * t1 / n1)) t1 = a1 * (1 - (a1 / (a1 + b1) + (th0 - a1 / (a1 + b1)) * exp ((-(a1 + b1)) * t1 / n1))) - b1 * (a1 / (a1 + b1) + (th0 - a1 / (a1 + b1)) * exp ((-(a1 + b1)) * t1 / n1)) := by
  have hder : HasDerivAt (fun t1 ↦ a1 / (a1 + b1) + (th0 - a1 / (a1 + b1)) * exp ((-(a1 + b1)) * t1 / n1)) _ t1 :=
    ((((hasDerivAt_id' _).const_mul (-(a1 + b1))).div_const n1).exp.const_mul (th0 - a1 / (a1 + b1))).const_add (a1 / (a1 + b1))
  rw [hder.deriv]
  field_simp
  ring

/-- At the steady coverage, the adsorption flux k1·cT·(1 − θs) equals the Habuka-type rate k1·k2·cT·cH/(k1·cT + k2·cH). -/
theorem steady_adsorption_flux_eq_rate_law (k1 k2 cT cH : ℝ) (hk1 : 0 < k1) (hk2 : 0 < k2) (hcT : 0 < cT) (hcH : 0 < cH) :
    k1 * cT * (1 - k1 * cT / (k1 * cT + k2 * cH)) = k1 * k2 * cT * cH / (k1 * cT + k2 * cH) := by
  field_simp
  ring

/-- The steady reduction flux k2·cH·θs, which is the growth flux R, equals the reciprocal of the sum of the reciprocal capacities, 1/(k1·cT) + 1/(k2·cH). -/
theorem steady_reduction_flux_eq_inverse_sum_of_inverse_capacities (k1 k2 cT cH : ℝ) (hk1 : 0 < k1) (hk2 : 0 < k2) (hcT : 0 < cT) (hcH : 0 < cH) :
    k2 * cH * k1 * cT / (k1 * cT + k2 * cH) = 1 / (1 / (k1 * cT) + 1 / (k2 * cH)) := by
  field_simp
  ring

/-- The steady growth flux R times the relaxation time n1/(a1 + b1) of the coverage equals n1·θs·(1 − θs). -/
theorem growth_flux_times_relaxation_time (a1 b1 n1 : ℝ) (ha1 : 0 < a1) (hb1 : 0 < b1) (hn1 : 0 < n1) :
    a1 * b1 / (a1 + b1) * n1 / (a1 + b1) = n1 * (a1 / (a1 + b1)) * (1 - a1 / (a1 + b1)) := by
  field_simp
  ring

/-- The rate law can be written as R = k2·cH·cT/(C½ + cT), where C½ = k2·cH/k1 is the TCS concentration at half coverage. -/
theorem rate_law_saturation_form (k1 k2 cT cH : ℝ) (hk1 : 0 < k1) (hk2 : 0 < k2) (hcT : 0 < cT) (hcH : 0 < cH) :
    k1 * k2 * cT * cH / (k1 * cT + k2 * cH) = k2 * cH * cT / (k2 * cH / k1 + cT) := by
  field_simp
  ring

/-- The growth flux R falls short of the reduction capacity b1 by the fraction 1/(1 + a1/b1). -/
theorem fractional_shortfall_from_reduction_capacity (a1 b1 : ℝ) (ha1 : 0 < a1) (hb1 : 0 < b1) :
    (b1 - a1 * b1 / (a1 + b1)) / b1 = 1 / (1 + a1 / b1) := by
  field_simp
  ring

/-- The quotient cH/R is a linear function of cH/cT, with intercept 1/k2 and slope 1/k1. -/
theorem hydrogen_concentration_over_flux_linear_in_concentration_ratio (k1 k2 cT cH : ℝ) (hk1 : 0 < k1) (hk2 : 0 < k2) (hcT : 0 < cT) (hcH : 0 < cH) :
    cH / (k1 * k2 * cT * cH / (k1 * cT + k2 * cH)) = 1 / k2 + cH / (k1 * cT) := by
  field_simp

/-- The local reaction order in TCS, cT·∂(ln R)/∂cT at fixed cH, equals the steady fraction of free sites, 1 − θs. -/
theorem tcs_order_eq_free_site_fraction (k1 k2 cT cH : ℝ) (hk1 : 0 < k1) (hk2 : 0 < k2) (hcT : 0 < cT) (hcH : 0 < cH) :
    cT * deriv (fun cT ↦ log (k1 * k2 * cT * cH / (k1 * cT + k2 * cH))) cT = 1 - k1 * cT / (k1 * cT + k2 * cH) := by
  have hder : HasDerivAt (fun cT ↦ log (k1 * k2 * cT * cH / (k1 * cT + k2 * cH))) _ cT :=
    ((((hasDerivAt_id' _).const_mul (k1 * k2)).mul_const cH).fun_div (((hasDerivAt_id' _).const_mul k1).add_const (k2 * cH)) (by positivity)).log (by positivity)
  rw [hder.deriv]
  field_simp

/-- The local reaction order in hydrogen, cH·∂(ln R)/∂cH at fixed cT, equals the steady coverage θs. -/
theorem hydrogen_order_eq_coverage (k1 k2 cT cH : ℝ) (hk1 : 0 < k1) (hk2 : 0 < k2) (hcT : 0 < cT) (hcH : 0 < cH) :
    cH * deriv (fun cH ↦ log (k1 * k2 * cT * cH / (k1 * cT + k2 * cH))) cH = k1 * cT / (k1 * cT + k2 * cH) := by
  have hder : HasDerivAt (fun cH ↦ log (k1 * k2 * cT * cH / (k1 * cT + k2 * cH))) _ cH :=
    (((hasDerivAt_id' _).const_mul (k1 * k2 * cT)).fun_div (((hasDerivAt_id' _).const_mul k2).const_add (k1 * cT)) (by positivity)).log (by positivity)
  rw [hder.deriv]
  field_simp
  ring

/-- Doubling the adsorption capacity a1 at fixed b1, as by doubling the TCS concentration, multiplies the growth flux by 2/(1 + θs), where θs is the steady coverage before the change. -/
theorem flux_ratio_on_doubling_tcs (a1 b1 : ℝ) (ha1 : 0 < a1) (hb1 : 0 < b1) :
    2 * a1 * b1 / (2 * a1 + b1) / (a1 * b1 / (a1 + b1)) = 2 / (1 + a1 / (a1 + b1)) := by
  field_simp
  ring

/-- Halving the reduction capacity b1 at fixed a1, as by halving the hydrogen concentration, multiplies the growth flux by 1/(1 + θs), where θs is the steady coverage before the change. -/
theorem flux_ratio_on_halving_hydrogen (a1 b1 : ℝ) (ha1 : 0 < a1) (hb1 : 0 < b1) :
    a1 * (b1 / 2) / (a1 + b1 / 2) / (a1 * b1 / (a1 + b1)) = 1 / (1 + a1 / (a1 + b1)) := by
  field_simp
  ring

/-- In the binary mixture, the derivative of C₀/R = 1/(k1·x1) + 1/(k2·(1 − x1)) with respect to the TCS mole fraction x1 is −1/(k1·x1²) + 1/(k2·(1 − x1)²), for x1 > 0 and x1 ≠ 1. -/
theorem derivative_of_inverse_flux_in_tcs_mole_fraction (k1 k2 x1 : ℝ) (hk1 : 0 < k1) (hk2 : 0 < k2) (hx1 : 0 < x1) (hne : k2 * (1 - x1) ≠ 0)
    (hne1 : k2 * (1 - x1) ^ 2 ≠ 0) :
    deriv (fun x1 ↦ 1 / (k1 * x1) + 1 / (k2 * (1 - x1))) x1 = (-1) / (k1 * x1 ^ 2) + 1 / (k2 * (1 - x1) ^ 2) := by
  have hder : HasDerivAt (fun x1 ↦ 1 / (k1 * x1) + 1 / (k2 * (1 - x1))) _ x1 :=
    ((hasDerivAt_const _ 1).fun_div ((hasDerivAt_id' _).const_mul k1) (by positivity)).fun_add ((hasDerivAt_const _ 1).fun_div (((hasDerivAt_id' _).const_sub 1).const_mul k2) hne)
  rw [hder.deriv]
  field_simp
  ring

end TheHabukaTypeRateLawFor
